import Mathlib

/-!
# Charge-sharing majority signal on a DRAM bitline

A bitline of capacitance cb is precharged to half the supply voltage v, or to a general voltage v0, and then connected to n DRAM cells of capacitance c1 each. Of these cells, q store the voltage v and the others store 0. The capacitances are constant, the total charge is conserved, and all parts reach one common voltage. The signal is the bitline voltage after sharing minus the precharge voltage.

For unequal cells and precharge to v/2, a1 and b1 are the summed capacitances of the cells storing v and of those storing 0. The signal is then v/2 times (a1 − b1)/(cb + a1 + b1). In the closest majority of ones, m1 + 1 cells store v and m1 cells store 0. With a relative capacitance spread d, the signal is weakest when the ones have capacitance (1 − d)·c1 and the zeros (1 + d)·c1.
-/

open Real

namespace ChargeSharingMajoritySignalOnA

/-- The final bitline voltage given by charge conservation, minus the precharge voltage v/2, equals (2q − n)·c1·v / (2(cb + n·c1)). -/
theorem bitline_signal_from_half_supply_precharge (cb c1 v n q : ℝ) (hcb : 0 < cb) (hc1 : 0 < c1) (hv : 0 < v) (hn : 0 < n) (hq : 0 < q) :
    (cb * v / 2 + q * c1 * v) / (cb + n * c1) - v / 2 = (2 * q - n) * c1 * v / (2 * (cb + n * c1)) := by
  field_simp
  ring

/-- For a bitline precharged to v0, the final voltage given by charge conservation minus v0 equals c1·(q·v − n·v0) / (cb + n·c1). -/
theorem bitline_signal_from_general_precharge (cb c1 v v0 n q : ℝ) (hcb : 0 < cb) (hc1 : 0 < c1) (hv : 0 < v) (hv0 : 0 < v0)
    (hn : 0 < n) (hq : 0 < q) :
    (cb * v0 + q * c1 * v) / (cb + n * c1) - v0 = c1 * (q * v - n * v0) / (cb + n * c1) := by
  field_simp
  ring

/-- The derivative of the signal, in units of v/2, with respect to the summed capacitance a1 of the cells storing v is (cb + 2·b1)/(cb + a1 + b1)². -/
theorem deriv_relative_signal_wrt_ones_capacitance (cb a1 b1 : ℝ) (hcb : 0 < cb) (ha1 : 0 < a1) (hb1 : 0 < b1) :
    deriv (fun a1 ↦ (a1 - b1) / (cb + a1 + b1)) a1 = (cb + 2 * b1) / (cb + a1 + b1) ^ 2 := by
  have hder : HasDerivAt (fun a1 ↦ (a1 - b1) / (cb + a1 + b1)) _ a1 :=
    ((hasDerivAt_id' _).sub_const b1).fun_div (((hasDerivAt_id' _).const_add cb).add_const b1) (by positivity)
  rw [hder.deriv]
  ring

/-- The derivative of the signal, in units of v/2, with respect to the summed capacitance b1 of the cells storing 0 is −(cb + 2·a1)/(cb + a1 + b1)². -/
theorem deriv_relative_signal_wrt_zeros_capacitance (cb a1 b1 : ℝ) (hcb : 0 < cb) (ha1 : 0 < a1) (hb1 : 0 < b1) :
    deriv (fun b1 ↦ (a1 - b1) / (cb + a1 + b1)) b1 = (-(cb + 2 * a1)) / (cb + a1 + b1) ^ 2 := by
  have hder : HasDerivAt (fun b1 ↦ (a1 - b1) / (cb + a1 + b1)) _ b1 :=
    ((hasDerivAt_id' _).const_sub a1).fun_div ((hasDerivAt_id' _).const_add (cb + a1)) (by positivity)
  rw [hder.deriv]
  ring

/-- With m1 + 1 ones on the smallest cells and m1 zeros on the largest, the summed capacitance of the ones minus that of the zeros is 1 − (2·m1 + 1)·d in units of c1. -/
theorem worst_case_capacitance_difference (m1 d : ℝ) (hm1 : 0 < m1) (hd : 0 < d) :
    (m1 + 1) * (1 - d) - m1 * (1 + d) = 1 - (2 * m1 + 1) * d := by
  ring

/-- With m1 + 1 ones on the smallest cells and m1 zeros on the largest, the total cell capacitance is 2·m1 + 1 − d in units of c1. -/
theorem worst_case_total_cell_capacitance (m1 d : ℝ) (hm1 : 0 < m1) (hd : 0 < d) :
    (m1 + 1) * (1 - d) + m1 * (1 + d) = 2 * m1 + 1 - d := by
  ring

end ChargeSharingMajoritySignalOnA
